import Mathlib

/-!
# Charge-cloud width in a depleted layer with diffusion along the drift direction

Holes start at the reflecting back face (depth 0) of a depleted n-type layer of thickness L, then drift and diffuse, with constant mobility and no trapping, to an absorbing collector. U is the potential drop, Vt = kT/q the thermal voltage; z and y are depths. The field is Ez = Ea + a·z, with back-face field Ea > 0 and gradient a = qN/ε (donor density N, permittivity ε). Further, ell = ℓ(z) = Vt/Ez, lam = ℓ(0), and Vt/a is the squared Debye length.

The lateral variance is σ² = ∫₀ᴸ w dz, where w + ℓw′ = 2ℓ and w(0) = 0. The solution is w(z) = 2∫₀ᶻ ker dy, with ker = exp(−(z − y)(2Ea + a·z + a·y)/(2Vt)). Pure drift gives σ₀² = 2∫₀ᴸ ℓ dz. For lam much smaller than L and the Debye length, σ² ≈ σ₀² − ℓ(0)² − ℓ(L)².
-/

open Real

namespace ChargeCloudWidthInADepleted

/-- In the linear field, the length ℓ = Vt/(Ea + a·z) has depth derivative −ℓ² divided by the squared Debye length Vt/a. -/
theorem thermal_length_derivative (z a Ea Vt Ez ell : ℝ) (hz : 0 < z) (ha : 0 < a) (hEa : 0 < Ea) (hVt : 0 < Vt)
    (eEz : Ez = Ea + a * z) (eell : ell = Vt / Ez) :
    deriv (fun z ↦ Vt / (Ea + a * z)) z = (-ell ^ 2) / (Vt / a) := by
  subst eell eEz
  have hder : HasDerivAt (fun z ↦ Vt / (Ea + a * z)) _ z :=
    (hasDerivAt_const _ Vt).fun_div (((hasDerivAt_id' _).const_mul a).const_add Ea) (by positivity)
  rw [hder.deriv]
  field_simp
  ring

/-- The back-face term w = −2·lam·exp(−z/lam) satisfies w + lam·w′ = 0, the homogeneous equation with ℓ held at its back-face value. -/
theorem back_face_term_solves_constant_length_homogeneous_equation (z lam : ℝ) (hz : 0 < z) (hlam : 0 < lam) :
    (-2) * lam * exp ((-z) / lam) + lam * deriv (fun z ↦ (-2) * lam * exp ((-z) / lam)) z = 0 := by
  have hder : HasDerivAt (fun z ↦ (-2) * lam * exp ((-z) / lam)) _ z :=
    ((hasDerivAt_id' _).fun_neg.div_const lam).exp.const_mul ((-2) * lam)
  rw [hder.deriv]
  field_simp
  ring

/-- For a uniform field, where ℓ = Vt·L/U and σ₀² = 2L²·Vt/U, the first-order expression −2ℓ²/(2σ₀²) for the relative change in width equals −Vt/(2U). -/
theorem first_order_relative_width_change_in_uniform_field (L Vt U : ℝ) (hL : 0 < L) (hVt : 0 < Vt) (hU : 0 < U) :
    (-2) * (Vt * L / U) ^ 2 / (2 * (2 * L ^ 2 * Vt / U)) = (-Vt) / (2 * U) := by
  field_simp

/-- At fixed y, the kernel satisfies ker + ℓ·∂ker/∂z = 0 with the depth-dependent length ℓ = Vt/(Ea + a·z). -/
theorem kernel_solves_homogeneous_equation (z y a Ea Vt Ez ell ker : ℝ) (hz : 0 < z) (hy : 0 < y) (ha : 0 < a) (hEa : 0 < Ea)
    (hVt : 0 < Vt) (eEz : Ez = Ea + a * z) (eell : ell = Vt / Ez)
    (eker : ker = exp ((-(z - y)) * (2 * Ea + a * z + a * y) / (2 * Vt))) :
    ker + ell * deriv (fun z ↦ exp ((-(z - y)) * (2 * Ea + a * z + a * y) / (2 * Vt))) z = 0 := by
  subst eker eell eEz
  have hder : HasDerivAt (fun z ↦ exp ((-(z - y)) * (2 * Ea + a * z + a * y) / (2 * Vt))) _ z :=
    ((((hasDerivAt_id' _).sub_const y).fun_neg.fun_mul ((((hasDerivAt_id' _).const_mul a).const_add (2 * Ea)).add_const (a * y))).div_const (2 * Vt)).exp
  rw [hder.deriv]
  field_simp
  ring

end ChargeCloudWidthInADepleted
